import Mathlib

/-!
# A wrong and the correct T⁴ coefficient of the chemical potential of an ideal Fermi gas

An ideal Fermi gas with fixed particle number has a density of states proportional to E^(s−1), with s > 0 (s = d/2 for a parabolic band in d dimensions). Let μ be the chemical potential, E_F its value at T = 0, m = μ/E_F and t = kT/E_F. At low temperature the number condition reads

m^s + A t² m^(s−2) + B t⁴ m^(s−4) + O(t⁶) = 1,

with A = π²s(s−1)/6 and B = 7π⁴s(s−1)(s−2)(s−3)/360. Its solution is m = 1 + a t² + b t⁴ + O(t⁶), with a = −π²(s−1)/6 and b = π⁴(s−1)(s−3)(9−2s)/360.

Expanding m^s only linearly in m−1 wrongly drops the term s(s−1)a²t⁴/2 and yields, in place of b, the wrong t⁴ coefficient bw = (s−2)a² − B/s. These expansions are taken as given.
-/

open Real

namespace AWrongAndTheCorrectT

/-- For s > 0 and the given a and B, the expression (s−2)a² − B/s for the wrong t⁴ coefficient of μ/E_F equals the closed form bw = π⁴(s−1)(s−2)(3s+11)/360. -/
theorem wrong_fourth_order_coefficient_closed_form (s B a bw : ℝ) (hs : 0 < s) (eB : B = 7 * π ^ 4 * s * (s - 1) * (s - 2) * (s - 3) / 360)
    (ea : a = (-(s - 1)) * π ^ 2 / 6)
    (ebw : bw = π ^ 4 * (s - 1) * (s - 2) * (3 * s + 11) / 360) :
    (s - 2) * a ^ 2 - B / s = bw := by
  subst ebw ea eB
  field_simp
  ring

/-- The wrong t⁴ coefficient bw = π⁴(s−1)(s−2)(3s+11)/360 and the correct one b = π⁴(s−1)(s−3)(9−2s)/360 differ by bw − b = π⁴(s−1)³/72. -/
theorem wrong_minus_correct_fourth_order_coefficient (s b bw : ℝ) (hs : 0 < s) (eb : b = π ^ 4 * (s - 1) * (s - 3) * (9 - 2 * s) / 360)
    (ebw : bw = π ^ 4 * (s - 1) * (s - 2) * (3 * s + 11) / 360) :
    bw - b = π ^ 4 * (s - 1) ^ 3 / 72 := by
  subst ebw eb
  ring

end AWrongAndTheCorrectT
